import Mathlib

/-!
# Ion–molecule collisions in the polarization potential: velocity decomposition and the effective potential

An ion of charge q drifts through a gas of point molecules with isotropic polarizability volume α. Collisions are classical, binary and elastic. The ion has mass m1 and a molecule has mass m2; v1 and w1 are their respective velocity components along one axis. The reduced mass is m1·m2/(m1 + m2), and the relative velocity component is v1 − w1.

At separation r, the ion and the dipole it induces in the molecule have the potential energy −Cc/r⁴, where Cc = αq²/(8πε₀) > 0 in SI units. For collision energy En (the initial kinetic energy of relative motion) and impact parameter b, the radial motion takes place in the effective potential En·b²/r² − Cc/r⁴, whose first term is the centrifugal energy.
-/

open Real

namespace IonMoleculeCollisionsInThePolarization

/-- Along one axis, the ion velocity equals the centre-of-mass velocity plus the relative velocity multiplied by the ratio of the reduced mass to the ion mass. -/
theorem ion_velocity_eq_center_of_mass_velocity_add_relative_part (m1 m2 v1 w1 : ℝ) (hm1 : 0 < m1) (hm2 : 0 < m2) :
    (m1 * v1 + m2 * w1) / (m1 + m2) + m1 * m2 / (m1 + m2) / m1 * (v1 - w1) = v1 := by
  field_simp
  ring

/-- For positive b, En and Cc, the derivative of the effective potential En·b²/r² − Cc/r⁴ with respect to r vanishes at r = √(2·Cc/(En·b²)). -/
theorem effective_potential_stationary_at_barrier_radius (b En Cc : ℝ) (hb : 0 < b) (hEn : 0 < En) (hCc : 0 < Cc) :
    deriv (fun r ↦ En * b ^ 2 / r ^ 2 - Cc / r ^ 4) (√(2 * Cc / (En * b ^ 2))) = 0 := by
  have hder : HasDerivAt (fun r ↦ En * b ^ 2 / r ^ 2 - Cc / r ^ 4) _ (√(2 * Cc / (En * b ^ 2))) :=
    ((hasDerivAt_const _ (En * b ^ 2)).fun_div ((hasDerivAt_id' _).fun_pow 2) (by positivity)).fun_sub ((hasDerivAt_const _ Cc).fun_div ((hasDerivAt_id' _).fun_pow 4) (by positivity))
  rw [hder.deriv]
  grind

end IonMoleculeCollisionsInThePolarization
